import Mathlib

/-!
# Depletion capacitance and interface-level emptying in a metal/HfO₂/n-GaN capacitor

A planar metal/HfO₂/n-GaN capacitor is treated in the depletion approximation with uniform doping. Charges and capacitances are per unit area. Wz is the depletion width, Nz the ionised donor density, ez the GaN permittivity, Cz the dielectric capacitance, qz the elementary charge and Vz a constant voltage offset. Qz is the interface charge counted from the completely filled state; it does not follow the probe signal. The premises are the gate charge −(qz·Nz·Wz + Qz) and the gate voltage Vgate = Vz − qz·Nz·Wz²/(2·ez) − (qz·Nz·Wz + Qz)/Cz. The inverse small-signal capacitance 1/C is the derivative of gate voltage divided by that of gate charge, both with respect to Wz.

An initially filled interface level empties without recapture during the time ts, at thermal emission rate ra and photoionisation rate rb (photon flux times cross-section). All variables except Vgate are assumed positive.
-/

open Real

namespace DepletionCapacitanceAndInterfaceLevelEmptying

/-- At fixed interface charge, the ratio of the derivatives of gate voltage and gate charge with respect to the depletion width (the latter assumed nonzero) is 1/C = 1/Cz + Wz/ez. This is the inverse capacitance of the dielectric and the depletion layer in series. -/
theorem inverse_capacitance_is_series_sum (Wz Nz ez Cz qz Vz Qz : ℝ) (hWz : 0 < Wz) (hNz : 0 < Nz) (hez : 0 < ez) (hCz : 0 < Cz)
    (hqz : 0 < qz) (hVz : 0 < Vz) (hQz : 0 < Qz)
    (hne : deriv (fun Wz ↦ -(qz * Nz * Wz + Qz)) Wz ≠ 0) :
    deriv (fun Wz ↦ Vz - qz * Nz * Wz ^ 2 / (2 * ez) - (qz * Nz * Wz + Qz) / Cz) Wz / deriv (fun Wz ↦ -(qz * Nz * Wz + Qz)) Wz = 1 / Cz + Wz / ez := by
  have hder1 : HasDerivAt (fun Wz ↦ Vz - qz * Nz * Wz ^ 2 / (2 * ez) - (qz * Nz * Wz + Qz) / Cz) _ Wz :=
    (((((hasDerivAt_id' _).fun_pow 2).const_mul (qz * Nz)).div_const (2 * ez)).const_sub Vz).fun_sub ((((hasDerivAt_id' _).const_mul (qz * Nz)).add_const Qz).div_const Cz)
  have hder2 : HasDerivAt (fun Wz ↦ -(qz * Nz * Wz + Qz)) _ Wz :=
    (((hasDerivAt_id' _).const_mul (qz * Nz)).add_const Qz).fun_neg
  rw [hder1.deriv, hder2.deriv]
  field_simp
  ring

/-- At fixed interface charge, the small-signal capacitance in depletion obeys 1/C² − 1/Cz² = 2·(V_FB − Vgate)/(qz·ez·Nz), where V_FB = Vz − Qz/Cz is the flat-band voltage. -/
theorem inverse_square_capacitance_linear_in_gate_voltage (Wz Nz ez Cz qz Vz Qz Vgate : ℝ) (hWz : 0 < Wz) (hNz : 0 < Nz) (hez : 0 < ez)
    (hCz : 0 < Cz) (hqz : 0 < qz) (hVz : 0 < Vz) (hQz : 0 < Qz)
    (hne : deriv (fun Wz ↦ -(qz * Nz * Wz + Qz)) Wz ≠ 0)
    (eVgate : Vgate = Vz - qz * Nz * Wz ^ 2 / (2 * ez) - (qz * Nz * Wz + Qz) / Cz) :
    (deriv (fun Wz ↦ Vz - qz * Nz * Wz ^ 2 / (2 * ez) - (qz * Nz * Wz + Qz) / Cz) Wz / deriv (fun Wz ↦ -(qz * Nz * Wz + Qz)) Wz) ^ 2 - 1 / Cz ^ 2 = 2 * (Vz - Qz / Cz - Vgate) / (qz * ez * Nz) := by
  subst eVgate
  have hder1 : HasDerivAt (fun Wz ↦ Vz - qz * Nz * Wz ^ 2 / (2 * ez) - (qz * Nz * Wz + Qz) / Cz) _ Wz :=
    (((((hasDerivAt_id' _).fun_pow 2).const_mul (qz * Nz)).div_const (2 * ez)).const_sub Vz).fun_sub ((((hasDerivAt_id' _).const_mul (qz * Nz)).add_const Qz).div_const Cz)
  have hder2 : HasDerivAt (fun Wz ↦ -(qz * Nz * Wz + Qz)) _ Wz :=
    (((hasDerivAt_id' _).const_mul (qz * Nz)).add_const Qz).fun_neg
  rw [hder1.deriv, hder2.deriv]
  field_simp
  ring

/-- The occupation f = exp(−(ra + rb)·ts) satisfies df/dts = −(ra + rb)·f, the rate equation for a level emptied by thermal emission and photoionisation. -/
theorem exponential_occupation_satisfies_emission_rate_equation (ra rb ts : ℝ) (hra : 0 < ra) (hrb : 0 < rb) (hts : 0 < ts) :
    deriv (fun ts ↦ exp ((-(ra + rb)) * ts)) ts = (-(ra + rb)) * exp ((-(ra + rb)) * ts) := by
  have hder : HasDerivAt (fun ts ↦ exp ((-(ra + rb)) * ts)) _ ts :=
    ((hasDerivAt_id' _).const_mul (-(ra + rb))).exp
  rw [hder.deriv]
  ring

end DepletionCapacitanceAndInterfaceLevelEmptying
